import Mathlib

/-!
# Two bosons at a lossless directional coupler: coincidence and bunching probabilities

Two single surface plasmons, which are bosons, enter opposite inputs of a lossless directional coupler that acts alike on all wave packets. The coupler has reflection probability r and transmission probability 1 − r. The plasmons occupy normalised packets f and g, and q = |⟨f|g⟩|² is the squared modulus of their overlap.

The following expressions come from applying the coupler's unitary transformation to the bosonic creation operators, and they are taken as premises here. The coincidence probability, that the two plasmons leave by different ports, is r² + (1 − r)² − 2r(1 − r)q. The probability that both leave by one given port is r(1 − r)(1 + q), the same for each of the two outputs. The theorems are algebraic identities for these expressions, stated for positive r and q.
-/

open Real

namespace TwoBosonsAtALosslessDirectional

/-- For a balanced coupler, with reflection probability 1/2, the bosonic coincidence probability reduces to (1 − q)/2. -/
theorem balanced_coupler_coincidence_probability (q : ℝ) (hq : 0 < q) :
    (1 / 2) ^ 2 + (1 - 1 / 2) ^ 2 - 2 * (1 / 2) * (1 - 1 / 2) * q = (1 - q) / 2 := by
  ring

/-- The bosonic coincidence probability and the probabilities r(1 − r)(1 + q) that both plasmons leave by the same port, one for each of the two outputs, add up to 1. -/
theorem boson_output_probabilities_sum_to_one (r q : ℝ) (hr : 0 < r) (hq : 0 < q) :
    r ^ 2 + (1 - r) ^ 2 - 2 * r * (1 - r) * q + 2 * r * (1 - r) * (1 + q) = 1 := by
  ring

end TwoBosonsAtALosslessDirectional
